import Mathlib

/-!
# Pauli repulsion and resonance for two overlapping orbitals

Independent electrons occupy two equivalent, real, normalised orbitals a and b with overlap s (physically 0 < s < 1). For the one-electron Hamiltonian h, al = ⟨a|h|a⟩ = ⟨b|h|b⟩ and hab = ⟨a|h|b⟩. The reduced resonance integral be = hab − s·al is negative in the model; sh is a constant added to h.

The following model results are taken as premises. The symmetric and antisymmetric levels are eg = al + be/(1+s) and eu = al − be/(1−s). Wp = −2·be·s/(1−s²) is the Pauli repulsion of one like-spin pair. The interaction energy of N electrons, their lowest energy minus N·al, is dE1 = be/(1+s) for one (pure resonance energy), dE3 = be·(1−3s)/(1−s²) for three, and −4·be·s/(1−s²) for four.

The last theorem also assumes the proportional law be = −kk·s, with a constant kk > 0.
-/

open Real

namespace PauliRepulsionAndResonanceForTwo

/-- Shifting al by sh and hab by sh·s, as a change in the zero of energy does, leaves the reduced resonance integral be unchanged. -/
theorem reduced_resonance_integral_invariant_under_energy_shift (s al be sh hab : ℝ) (hs : 0 < s) (ehab : hab = be + s * al) :
    hab + sh * s - s * (al + sh) = be := by
  subst ehab
  ring

/-- The ratio of the Pauli repulsion Wp to the resonance stabilisation −dE1 is 2s/(1−s), independent of be. -/
theorem pauli_repulsion_to_resonance_energy_ratio (s be Wp dE1 : ℝ) (hs : 0 < s) (hne : 1 - s ^ 2 ≠ 0) (hne1 : dE1 ≠ 0) (hne2 : 1 - s ≠ 0)
    (eWp : Wp = (-2) * be * s / (1 - s ^ 2)) (edE1 : dE1 = be / (1 + s)) :
    (-Wp) / dE1 = 2 * s / (1 - s) := by
  subst edE1 eWp
  grind

/-- The ratio of the three-electron to the one-electron interaction energy is (1−3s)/(1−s), independent of be. -/
theorem three_to_one_electron_interaction_energy_ratio (s be dE1 dE3 : ℝ) (hs : 0 < s) (hne : 1 - s ^ 2 ≠ 0) (hne1 : dE1 ≠ 0) (hne2 : 1 - s ≠ 0)
    (edE1 : dE1 = be / (1 + s)) (edE3 : dE3 = be * (1 - 3 * s) / (1 - s ^ 2)) :
    dE3 / dE1 = (1 - 3 * s) / (1 - s) := by
  subst edE3 edE1
  grind

/-- The energy of the antisymmetric level minus that of the symmetric level is −2·be/(1−s²). -/
theorem orbital_level_splitting (s al be eg eu : ℝ) (hs : 0 < s) (hne : 1 - s ≠ 0) (hne1 : 1 - s ^ 2 ≠ 0)
    (eeg : eg = al + be / (1 + s)) (eeu : eu = al - be / (1 - s)) :
    eu - eg = (-2) * be / (1 - s ^ 2) := by
  subst eeu eeg
  field_simp
  ring

/-- The midpoint of the symmetric and antisymmetric levels is displaced from al by half the Pauli repulsion of one like-spin pair. -/
theorem level_midpoint_shift_eq_half_pauli_repulsion (s al be Wp eg eu : ℝ) (hs : 0 < s) (hne : 1 - s ^ 2 ≠ 0) (hne1 : 1 - s ≠ 0)
    (eWp : Wp = (-2) * be * s / (1 - s ^ 2)) (eeg : eg = al + be / (1 + s))
    (eeu : eu = al - be / (1 - s)) :
    (eg + eu) / 2 - al = Wp / 2 := by
  subst eeu eeg eWp
  field_simp
  ring

/-- With −kk·s substituted for be, the four-electron interaction energy −4·be·s/(1−s²) equals 4·kk·s²/(1−s²). -/
theorem four_electron_energy_under_proportional_law (s kk : ℝ) (hs : 0 < s) (hkk : 0 < kk) (hne : 1 - s ^ 2 ≠ 0) :
    (-4) * ((-kk) * s) * s / (1 - s ^ 2) = 4 * kk * s ^ 2 / (1 - s ^ 2) := by
  ring

end PauliRepulsionAndResonanceForTwo
